import Mathlib

/-!
# Ideal associated solution with a 1:1 complex

Components A and B form a liquid at fixed temperature T and pressure. Monomers of A, monomers of B and complexes AB, with amounts m1, m2, m3 and total Mtot, mix ideally, and the reaction A + B ⇌ AB is at equilibrium. The sum Σ mᵢ log(mᵢ/Mtot) is the ideal Gibbs energy of mixing of these species divided by RT, with R the gas constant.

The mole fraction of component B, free or bound, is x, and z is an amount of complex per mole of components. Kc is the association constant, kapS is Kc/(1 + Kc), and xiS is the equilibrium value of z. The activities aAS and aBS of A and B, referred to the pure liquids, equal the mole fractions of their monomers among all species. The activity coefficients are aAS/(1 − x) and aBS/x.
-/

open Real

namespace IdealAssociatedSolutionWithAComplex

/-- For positive amounts, the derivative of Σ mᵢ log(mᵢ/(m1 + m2 + m3)) with respect to m1, at fixed m2 and m3, is log(m1/Mtot), the logarithm of the mole fraction of A monomers. -/
theorem mixing_sum_deriv_monomer_eq_log_fraction (m1 m2 m3 Mtot : ℝ) (hm1 : 0 < m1) (hm2 : 0 < m2) (hm3 : 0 < m3)
    (eMtot : Mtot = m1 + m2 + m3) :
    deriv (fun m1 ↦ m1 * log (m1 / (m1 + m2 + m3)) + m2 * log (m2 / (m1 + m2 + m3)) + m3 * log (m3 / (m1 + m2 + m3))) m1 = log (m1 / Mtot) := by
  subst eMtot
  have hder : HasDerivAt (fun m1 ↦ m1 * log (m1 / (m1 + m2 + m3)) + m2 * log (m2 / (m1 + m2 + m3)) + m3 * log (m3 / (m1 + m2 + m3))) _ m1 :=
    (((hasDerivAt_id' _).fun_mul (((hasDerivAt_id' _).fun_div (((hasDerivAt_id' _).add_const m2).add_const m3) (by positivity)).log (by positivity))).fun_add ((((hasDerivAt_const _ m2).fun_div (((hasDerivAt_id' _).add_const m2).add_const m3) (by positivity)).log (by positivity)).const_mul m2)).fun_add ((((hasDerivAt_const _ m3).fun_div (((hasDerivAt_id' _).add_const m2).add_const m3) (by positivity)).log (by positivity)).const_mul m3)
  rw [hder.deriv]
  field_simp
  ring

/-- For positive amounts, the derivative of Σ mᵢ log(mᵢ/(m1 + m2 + m3)) with respect to m3, at fixed m1 and m2, is log(m3/Mtot), the logarithm of the mole fraction of complexes. -/
theorem mixing_sum_deriv_complex_eq_log_fraction (m1 m2 m3 Mtot : ℝ) (hm1 : 0 < m1) (hm2 : 0 < m2) (hm3 : 0 < m3)
    (eMtot : Mtot = m1 + m2 + m3) :
    deriv (fun m3 ↦ m1 * log (m1 / (m1 + m2 + m3)) + m2 * log (m2 / (m1 + m2 + m3)) + m3 * log (m3 / (m1 + m2 + m3))) m3 = log (m3 / Mtot) := by
  subst eMtot
  have hder : HasDerivAt (fun m3 ↦ m1 * log (m1 / (m1 + m2 + m3)) + m2 * log (m2 / (m1 + m2 + m3)) + m3 * log (m3 / (m1 + m2 + m3))) _ m3 :=
    (((((hasDerivAt_const _ m1).fun_div ((hasDerivAt_id' _).const_add (m1 + m2)) (by positivity)).log (by positivity)).const_mul m1).fun_add ((((hasDerivAt_const _ m2).fun_div ((hasDerivAt_id' _).const_add (m1 + m2)) (by positivity)).log (by positivity)).const_mul m2)).fun_add ((hasDerivAt_id' _).fun_mul (((hasDerivAt_id' _).fun_div ((hasDerivAt_id' _).const_add (m1 + m2)) (by positivity)).log (by positivity)))
  rw [hder.deriv]
  field_simp
  ring

/-- The product of the two monomer amounts per mole of components, 1 − x − z and x − z, equals x(1 − x) − z(1 − z). -/
theorem product_of_monomer_amounts (x z : ℝ) (hx : 0 < x) (hz : 0 < z) :
    (1 - x - z) * (x - z) = x * (1 - x) - z * (1 - z) := by
  ring

end IdealAssociatedSolutionWithAComplex
